import Mathlib

/-!
# Load sharing between a wafer and its retaining ring on an elastic pad

A wafer of area A and a retaining ring of area B are fixed to one rigid head and pressed onto a pad by the total downward force F, which includes the head's weight. Both faces are flat and parallel to the pad. The pad is a Winkler foundation: the pressure is k times the local compression. The protrusion d is the distance by which the wafer face stands out beyond the ring face towards the pad, negative for a recessed wafer. A, B, k and F are positive.

With both faces in contact, the wafer pressure is (F + k d B)/(A + B) and the ring pressure is (F − k d A)/(A + B). The wrong-sign pressures have −d in place of d; they result from placing the ring deeper than the wafer by d.
-/

open Real

namespace LoadSharingBetweenAWaferAnd

/-- The wrong-sign wafer and ring pressures, each multiplied by the area of its face, add up to the total load F. -/
theorem wrong_sign_pressures_satisfy_load_balance (A B k F d : ℝ) (hA : 0 < A) (hB : 0 < B) (hk : 0 < k) (hF : 0 < F) :
    A * (F - k * d * B) / (A + B) + B * (F + k * d * A) / (A + B) = F := by
  field_simp
  ring

/-- At the protrusion d = F/(k A), the formula for the wafer pressure gives F/A, the pressure of a wafer that carries the whole load. -/
theorem wafer_pressure_at_upper_contact_limit (A B k F : ℝ) (hA : 0 < A) (hB : 0 < B) (hk : 0 < k) (hF : 0 < F) :
    (F + k * (F / (k * A)) * B) / (A + B) = F / A := by
  field_simp

/-- At the protrusion d = −F/(k B), the formula for the ring pressure gives F/B, the pressure of a ring that carries the whole load. -/
theorem ring_pressure_at_lower_contact_limit (A B k F : ℝ) (hA : 0 < A) (hB : 0 < B) (hk : 0 < k) (hF : 0 < F) :
    (F - k * ((-F) / (k * B)) * A) / (A + B) = F / B := by
  field_simp
  ring

/-- The wrong-sign wafer pressure minus the correct one equals −2 k d B/(A + B). -/
theorem wafer_pressure_error_from_wrong_sign (A B k F d : ℝ) (hA : 0 < A) (hB : 0 < B) (hk : 0 < k) (hF : 0 < F) :
    (F - k * d * B) / (A + B) - (F + k * d * B) / (A + B) = (-2) * k * d * B / (A + B) := by
  ring

end LoadSharingBetweenAWaferAnd
